import Mathlib

/-!
# Coulomb potential in an atomic sphere: the nuclear term and a polarised ball of electrons

A point nucleus of charge Zs sits at the centre of a sphere of radius Rr; r is the distance from it. In Hartree atomic units, V is an electron's Coulomb potential energy, so the electric field is +∇V. V is expanded in orthonormal spherical harmonics, with Y₀₀ = 1/√(4π), and split into a boundary term and contributions of the enclosed charges that vanish on the surface. The nucleus contributes −Zs·√(4π)·(1/r − 1/Rr) to the l = 0 coefficient.

The l = 1 electron density is modelled by concentric polarised balls, each with density proportional to r·cos θ inside and zero outside. A ball with first moment p = ∫ z·ρ d³r (ρ its number density, z = r·cos θ) contributes (p/Rr²)·f·cos θ to V. With x = r/Rr and a the ball's radius divided by Rr, f = 5x/(2a³) − 3x³/(2a⁵) − x for x ≤ a.
-/

open Real

namespace CoulombPotentialInAnAtomicSphere

/-- The field of the nuclear l = 0 term has flux 4π·Zs through a concentric sphere of any radius r > 0: the radial derivative of that term, multiplied by Y₀₀ and by the area 4πr², equals 4π·Zs. -/
theorem nuclear_term_flux_eq_four_pi_charge (r Rr Zs : ℝ) (hr : 0 < r) (hRr : 0 < Rr) (hZs : 0 < Zs) :
    4 * π * r ^ 2 * deriv (fun r ↦ (-Zs) * √(4 * π) * (1 / r - 1 / Rr)) r / √(4 * π) = 4 * π * Zs := by
  have hder : HasDerivAt (fun r ↦ (-Zs) * √(4 * π) * (1 / r - 1 / Rr)) _ r :=
    (((hasDerivAt_const _ 1).fun_div (hasDerivAt_id' _) (by positivity)).sub_const (1 / Rr)).const_mul ((-Zs) * √(4 * π))
  rw [hder.deriv]
  field_simp
  ring

/-- For positive a and x, the expression f for the potential shape inside a polarised ball has derivative −15x/(2a⁴)·(1 − x²/a²) with respect to the ball's relative radius a, at fixed x. -/
theorem ball_interior_shape_deriv_wrt_relative_radius (a x : ℝ) (ha : 0 < a) (hx : 0 < x) :
    deriv (fun a ↦ 5 * x / (2 * a ^ 3) - 3 * x ^ 3 / (2 * a ^ 5) - x) a = (-15) * x / (2 * a ^ 4) * (1 - x ^ 2 / a ^ 2) := by
  have hder : HasDerivAt (fun a ↦ 5 * x / (2 * a ^ 3) - 3 * x ^ 3 / (2 * a ^ 5) - x) _ a :=
    (((hasDerivAt_const _ (5 * x)).fun_div (((hasDerivAt_id' _).fun_pow 3).const_mul 2) (by positivity)).fun_sub ((hasDerivAt_const _ (3 * x ^ 3)).fun_div (((hasDerivAt_id' _).fun_pow 5).const_mul 2) (by positivity))).sub_const x
  rw [hder.deriv]
  field_simp
  ring

end CoulombPotentialInAnAtomicSphere
